import Mathlib

/-!
# Algebraic steps for the 1/f read noise of a phase-change memory cell

A phase-change memory cell has conductance G(1+x), where x is stationary zero-mean noise with one-sided spectrum Q²/f. A read averages x over a duration Tᵣ. The last read starts at time t > Tᵣ after programming, and r = t/Tᵣ. Variances V of averages over windows of lengths a, b obey V(a)−V(b) → Q² ln(b/a) as the low-frequency cutoff vanishes.

In the scatter identity, xa, xb, xc are three consecutive reads. In the weighted identity, xa is the last read, with weight p = Tᵣ/(t+Tᵣ), and xb is the average over [0,t]. In the window identity, xa, xb, xc are the integrals of x over [0,Tᵣ], [Tᵣ,t], [t,t+Tᵣ].

In a projected cell, an amorphous segment of mean conductance Ga lies in parallel with a noise-free layer of conductance Gp. log is the natural logarithm.
-/

open Real

namespace AlgebraicStepsForTheFRead

/-- The mean square scatter of three reads about their own mean equals the mean of their squares minus the square of their mean. -/
theorem scatter_of_three_reads_eq_mean_square_sub_squared_mean (xa xb xc : ℝ) :
    ((xa - (xa + xb + xc) / 3) ^ 2 + (xb - (xa + xb + xc) / 3) ^ 2 + (xc - (xa + xb + xc) / 3) ^ 2) / 3 = (xa ^ 2 + xb ^ 2 + xc ^ 2) / 3 - ((xa + xb + xc) / 3) ^ 2 := by
  ring

/-- For the last read xa and the earlier average xb, with weights p and 1 − p, the weighted mean square minus the square of the weighted mean equals p(1 − p)(xa − xb)². -/
theorem weighted_scatter_of_last_read_and_earlier_average (p xa xb : ℝ) (hp : 0 < p) :
    p * xa ^ 2 + (1 - p) * xb ^ 2 - (p * xa + (1 - p) * xb) ^ 2 = p * (1 - p) * (xa - xb) ^ 2 := by
  ring

/-- With p = 1/(1+r) and q = r/(1+r), the expression r[p ln(1/p) + q ln(1/q)] for the variance of the last read about the record mean, in units of Q², equals r/(1+r) · [ln(1+r) + r ln(1+1/r)]. -/
theorem last_read_variance_expression_in_waiting_ratio (r : ℝ) (hr : 0 < r) :
    r * (log (1 + r) / (1 + r) + r / (1 + r) * log ((1 + r) / r)) = r / (1 + r) * (log (1 + r) + r * log (1 + 1 / r)) := by
  field_simp
  ring

/-- The squared difference between the noise integrals of the last and first reads, (xc − xa)², is a signed sum of six squares, each of an integral over one unbroken time window. -/
theorem squared_read_difference_as_unbroken_window_squares (xa xb xc : ℝ) :
    (xc - xa) ^ 2 = xa ^ 2 + xc ^ 2 + (xa + xb) ^ 2 + (xb + xc) ^ 2 - (xa + xb + xc) ^ 2 - xb ^ 2 := by
  ring

/-- In the expression 2V(Tᵣ) + 2r²V(t) − (r+1)²V(t+Tᵣ) − (r−1)²V(t−Tᵣ) for the variance of the last read minus the first, the coefficients add up to zero: 2 + 2r² = (r+1)² + (r−1)². -/
theorem read_difference_variance_coefficients_balance (r : ℝ) (hr : 0 < r) :
    2 + 2 * r ^ 2 = (r + 1) ^ 2 + (r - 1) ^ 2 := by
  ring

/-- For positive conductances, Ga times the derivative of ln(Ga + Gp) with respect to Ga equals Ga/(Ga + Gp). The relative sensitivity of the cell's conductance to that of the amorphous segment is thus the segment's share of the total conductance. -/
theorem relative_sensitivity_of_projected_cell_conductance (Ga Gp : ℝ) (hGa : 0 < Ga) (hGp : 0 < Gp) :
    Ga * deriv (fun Ga ↦ log (Ga + Gp)) Ga = Ga / (Ga + Gp) := by
  have hder : HasDerivAt (fun Ga ↦ log (Ga + Gp)) _ Ga :=
    ((hasDerivAt_id' _).add_const Gp).log (by positivity)
  rw [hder.deriv]
  ring

end AlgebraicStepsForTheFRead
